import Mathlib

/-!
# Thermal expansion and bulk modulus of a two-phase composite

A composite consists of filler particles perfectly bonded to a resin. Both phases are linear elastic and isotropic, and so is the composite as a whole. The bulk moduli of resin and filler are bm and bf, their linear thermal expansion coefficients are xm and xf, and y is the effective bulk modulus of the composite. Levin's relation is taken as the premise for the linear expansion coefficient of the composite: xm + (xf − xm)(1/y − 1/bm)/(1/bf − 1/bm).

For a spherical filler core inside a concentric resin shell, v is the volume fraction of the filler and g is 4/3 times the shear modulus of the resin. The effective bulk modulus of this coated sphere is taken as (bm·bf + g((1 − v)bm + v·bf))/((1 − v)bf + v·bm + g).
-/

open Real

namespace ThermalExpansionAndBulkModulusOf

/-- With the phase properties held fixed, the derivative of the composite's linear expansion coefficient from Levin's relation with respect to the effective bulk modulus y is (xf − xm)/(y²(1/bm − 1/bf)). -/
theorem deriv_thermal_expansion_wrt_bulk_modulus (bm bf xm xf y : ℝ) (hbm : 0 < bm) (hbf : 0 < bf) (hxm : 0 < xm) (hxf : 0 < xf)
    (hy : 0 < y) (hne : 1 / bf - 1 / bm ≠ 0) (hne1 : y ^ 2 * (1 / bm - 1 / bf) ≠ 0) :
    deriv (fun y ↦ xm + (xf - xm) * (1 / y - 1 / bm) / (1 / bf - 1 / bm)) y = (xf - xm) / (y ^ 2 * (1 / bm - 1 / bf)) := by
  have hder : HasDerivAt (fun y ↦ xm + (xf - xm) * (1 / y - 1 / bm) / (1 / bf - 1 / bm)) _ y :=
    (((((hasDerivAt_const _ 1).fun_div (hasDerivAt_id' _) (by positivity)).sub_const (1 / bm)).const_mul (xf - xm)).div_const (1 / bf - 1 / bm)).const_add xm
  rw [hder.deriv]
  grind

/-- With the two bulk moduli and the filler fraction held fixed, the derivative of the coated sphere's effective bulk modulus with respect to g is v(1 − v)(bf − bm)²/((1 − v)bf + v·bm + g)². -/
theorem deriv_coated_sphere_bulk_modulus_wrt_shear_term (bm bf g v : ℝ) (hbm : 0 < bm) (hbf : 0 < bf) (hg : 0 < g) (hv : 0 < v)
    (hne : (1 - v) * bf + v * bm + g ≠ 0) (hne1 : ((1 - v) * bf + v * bm + g) ^ 2 ≠ 0) :
    deriv (fun g ↦ (bm * bf + g * ((1 - v) * bm + v * bf)) / ((1 - v) * bf + v * bm + g)) g = v * (1 - v) * (bf - bm) ^ 2 / ((1 - v) * bf + v * bm + g) ^ 2 := by
  have hder : HasDerivAt (fun g ↦ (bm * bf + g * ((1 - v) * bm + v * bf)) / ((1 - v) * bf + v * bm + g)) _ g :=
    (((hasDerivAt_id' _).mul_const ((1 - v) * bm + v * bf)).const_add (bm * bf)).fun_div ((hasDerivAt_id' _).const_add ((1 - v) * bf + v * bm)) hne
  rw [hder.deriv]
  ring

end ThermalExpansionAndBulkModulusOf
